import Mathlib

/-!
# Circular asymmetry of Joule heating in a Drude metal in a magnetic field

A metal has one species of carriers, with charge −e, mass m and a relaxation time τ independent of frequency and magnetic field (Drude model). A static field B > 0 points along +z. A uniform electric field of angular frequency ω, circularly polarised in the xy plane, heats the metal.

Write X = ωτ, Y = eBτ/m and Dxy = 1 + X² + Y². At equal field amplitude, the mean heating rates of the two polarisations are taken to be a common positive factor times Lp = 1/(1 + (X − Y)²), for the field turning from x towards y, and Lm = 1/(1 + (X + Y)²), for the opposite sense. Their asymmetry is their difference divided by their sum; gxy denotes 2XY/Dxy. In the last theorem w is ω, wc is the cyclotron frequency eB/m, and tt is τ.
-/

open Real

namespace CircularAsymmetryOfJouleHeatingIn

/-- For positive X and Y, the asymmetry (Lp − Lm)/(Lp + Lm) of the heating rates for the two circular polarisations equals 2XY/(1 + X² + Y²). -/
theorem circular_heating_asymmetry_eq (X Y Lm Lp Dxy gxy : ℝ) (hX : 0 < X) (hY : 0 < Y) (hne : 1 + (X - Y) ^ 2 ≠ 0)
    (hne1 : Lp + Lm ≠ 0) (eLm : Lm = 1 / (1 + (X + Y) ^ 2))
    (eLp : Lp = 1 / (1 + (X - Y) ^ 2)) (eDxy : Dxy = 1 + X ^ 2 + Y ^ 2)
    (egxy : gxy = 2 * X * Y / Dxy) :
    (Lp - Lm) / (Lp + Lm) = gxy := by
  subst egxy eDxy eLp eLm
  field_simp
  ring

/-- For positive w, wc and tt, the cyclotron frequency wc times the derivative of the logarithm of the asymmetry with respect to wc, at fixed w and tt, equals (1 + X² − Y²)/(1 + X² + Y²), where X = w·tt and Y = wc·tt. -/
theorem asymmetry_log_derivative_wrt_cyclotron_frequency (w wc tt : ℝ) (hw : 0 < w) (hwc : 0 < wc) (htt : 0 < tt) :
    wc * deriv (fun wc ↦ log (2 * w * wc * tt ^ 2 / (1 + w ^ 2 * tt ^ 2 + wc ^ 2 * tt ^ 2))) wc = (1 + w ^ 2 * tt ^ 2 - wc ^ 2 * tt ^ 2) / (1 + w ^ 2 * tt ^ 2 + wc ^ 2 * tt ^ 2) := by
  have hder : HasDerivAt (fun wc ↦ log (2 * w * wc * tt ^ 2 / (1 + w ^ 2 * tt ^ 2 + wc ^ 2 * tt ^ 2))) _ wc :=
    ((((hasDerivAt_id' _).const_mul (2 * w)).mul_const (tt ^ 2)).fun_div ((((hasDerivAt_id' _).fun_pow 2).mul_const (tt ^ 2)).const_add (1 + w ^ 2 * tt ^ 2)) (by positivity)).log (by positivity)
  rw [hder.deriv]
  field_simp
  ring

end CircularAsymmetryOfJouleHeatingIn
